import Mathlib

/-!
# Algebraic steps for a Magnus convergence bound with a sharper first commutator

For dU/dt = A(t)U, the Magnus series of log U is bounded termwise by a power series w in Kv = ∫₀ᵗ‖A‖ds. Using ‖[X,Y]‖ ≤ 2‖X‖‖Y‖ throughout gives dw/dKv = G(w) = 2+w−w·cot w, the generating function of the absolute Bernoulli numbers at 2w. Bounding the first commutator [∫₀ᵗA ds, A] by 2·kp·Kv·‖A‖ instead, with 0 < kp ≤ 1 and δ = 1−kp, gives dw/dKv = 1+q(w)(w−δ·Kv), where q = (G−1)/w. The guaranteed convergence threshold is Kv at w = π.

In the expansion of the reciprocal slope only, kp stands for δ, x+3 for G, and y for Kv·q. In the difference of integrands, x stands for w·q(w), so 1+x = G; integrating 1/(1+x) and 1/(1+kp·x) over w bounds Kv from below and above, respectively.
-/

open Real

namespace AlgebraicStepsForAMagnusConvergence

/-- For w > 0 with sin w ≠ 0, the expression 2 + (s/2)(1 − cot(s/2)) at s = 2w equals G(w) = 2 + w − w cot w. -/
theorem bernoulli_generating_function_at_two_w (w : ℝ) (hw : 0 < w) (hne : sin (2 * w / 2) ≠ 0) (hne1 : sin w ≠ 0) :
    2 + 2 * w / 2 * (1 - cos (2 * w / 2) / sin (2 * w / 2)) = 2 + w - w * cos w / sin w := by
  ring

/-- For w > 0 with sin w ≠ 0, the quotient q(w) = (G(w) − 1)/w equals 1 + 1/w − cot w. -/
theorem q_closed_form (w : ℝ) (hw : 0 < w) (hne : sin w ≠ 0) :
    (2 + w - w * cos w / sin w - 1) / w = 1 + 1 / w - cos w / sin w := by
  field_simp
  ring

/-- For positive x, y and kp, the reciprocal of a nonzero slope x + 3 − kp·y equals 1/(x + 3), plus the first-order term kp·y/(x + 3)², plus the exact remainder kp²y²/[(x + 3)²(x + 3 − kp·y)]. -/
theorem reciprocal_slope_first_order_with_remainder (x y kp : ℝ) (hx : 0 < x) (hy : 0 < y) (hkp : 0 < kp) (hne : x + 3 - kp * y ≠ 0)
    (hne1 : (x + 3) ^ 2 * (x + 3 - kp * y) ≠ 0) :
    1 / (x + 3 - kp * y) = 1 / (x + 3) + kp * y / (x + 3) ^ 2 + kp ^ 2 * y ^ 2 / ((x + 3) ^ 2 * (x + 3 - kp * y)) := by
  field_simp
  ring

/-- For positive x and kp, the integrand 1/(1 + kp·x) of the upper bound on Kv minus the integrand 1/(1 + x) of the lower bound equals (1 − kp)x/[(1 + x)(1 + kp·x)]. -/
theorem difference_of_upper_and_lower_integrands (x kp : ℝ) (hx : 0 < x) (hkp : 0 < kp) :
    1 / (1 + kp * x) - 1 / (1 + x) = (1 - kp) * x / ((1 + x) * (1 + kp * x)) := by
  field_simp
  ring

end AlgebraicStepsForAMagnusConvergence
